import Mathlib

/-!
# Two algebraic steps toward the mean force of a harmonically restrained coordinate

A classical system in canonical equilibrium has a collective variable with the dimension of length, ranging over the real line, and a free-energy profile F along it. A harmonic spring restrains this variable. In the theorems, y is the value of the variable, zz is the spring's centre, hh is a displacement of that centre, and kk > 0 is the spring constant. The restrained potential is F(y) + kk·(y − zz)²/2.

The slope of the restrained free energy with respect to zz is kk·(zz − ⟨y⟩), where ⟨y⟩ is the thermal mean under the restraint. The theorems are algebraic steps from two derivations of this identity. The first gives the bound (y − zz)² ≥ y²/2 − zz², used to justify differentiating under the integral. The second compares springs with different centres at the same y, where F cancels.
-/

open Real

namespace TwoAlgebraicStepsTowardTheMean

/-- The squared spring extension (y − zz)² exceeds y²/2 − zz² by exactly (y − 2·zz)²/2. -/
theorem squared_spring_extension_minus_lower_bound_eq_half_square (y zz : ℝ) :
    (y - zz) ^ 2 - (y ^ 2 / 2 - zz ^ 2) = (y - 2 * zz) ^ 2 / 2 := by
  ring

/-- Moving the spring's centre from zz to zz + hh at fixed y changes the spring energy by kk·hh·(zz − y) + kk·hh²/2. -/
theorem spring_energy_change_under_centre_shift (y zz hh kk : ℝ) (hkk : 0 < kk) :
    kk * (y - zz - hh) ^ 2 / 2 - kk * (y - zz) ^ 2 / 2 = kk * hh * (zz - y) + kk * hh ^ 2 / 2 := by
  ring

end TwoAlgebraicStepsTowardTheMean
